import Mathlib

/-!
# Electron distribution in a current-carrying metal film

A metal film of thickness d carries current parallel to its faces. The electrons form a degenerate free-electron gas with Fermi speed v, a single relaxation time and mean free path λ, in a weak uniform field along the film. Each face reflects a fraction of the electrons specularly, independent of angle, and the rest leave it without drift. For a given direction of motion, h is the field-induced change of the distribution divided by its bulk value.

x is the distance from one face divided by λ, and w is |v_z|/v, where v_z is the velocity component normal to the faces. A is the amount by which h falls short of 1 at that face for electrons leaving it. t stands for exp(−d/(λw)), and y is the fraction of electrons not reflected specularly, taken equal at both faces.
-/

open Real

namespace ElectronDistributionInACurrentCarrying

/-- For electrons moving away from the face, the profile h = 1 − A exp(−x/w) satisfies the scaled Boltzmann equation w dh/dx + h = 1. -/
theorem departing_electrons_satisfy_scaled_boltzmann_equation (x A w : ℝ) (hx : 0 < x) (hA : 0 < A) (hw : 0 < w) :
    w * deriv (fun x ↦ 1 - A * exp ((-x) / w)) x + 1 - A * exp ((-x) / w) = 1 := by
  have hder : HasDerivAt (fun x ↦ 1 - A * exp ((-x) / w)) _ x :=
    (((hasDerivAt_id' _).fun_neg.div_const w).exp.const_mul A).const_sub 1
  rw [hder.deriv]
  field_simp
  ring

/-- For electrons arriving at a face, h = (1 − t)/(1 − (1 − y)t) there. Its derivative with respect to the non-specular fraction y, taken at y = 0, is −t/(1 − t). -/
theorem deriv_arriving_distribution_at_specular_limit (t : ℝ) (ht : 0 < t) (hne : 1 - (1 - 0) * t ≠ 0) (hne1 : 1 - t ≠ 0) :
    deriv (fun y ↦ (1 - t) / (1 - (1 - y) * t)) 0 = (-t) / (1 - t) := by
  have hder : HasDerivAt (fun y ↦ (1 - t) / (1 - (1 - y) * t)) _ 0 :=
    (hasDerivAt_const _ (1 - t)).fun_div ((((hasDerivAt_id' _).const_sub 1).mul_const t).const_sub 1) (by positivity)
  rw [hder.deriv]
  field_simp
  ring

end ElectronDistributionInACurrentCarrying
